import Mathlib

/-!
# Hopping conduction and site blocking in a lattice gas

Ions of charge qs occupy sites of square-lattice planes, at most one per site, with no other interaction. Without a field, an ion hops to each empty nearest neighbour at rate Gs. Sites are taken as filled independently.

n1 and n2 are the mean occupations of two neighbouring sites. For uniform filling, y is the mean occupation of every site, so y(1 − y) is the probability that a given site is occupied and the next one along x is empty. aa is the site spacing, Ns the number of sites per volume, and th the thermal energy kT. A uniform field Es along x changes the forward and backward hop rates to Gs·exp(±qs·Es·aa/(2·th)). The chemical potential of the ions is a constant plus th·ln(y/(1 − y)).
-/

open Real

namespace HoppingConductionAndSiteBlockingIn

/-- The probability that site 2 is occupied and site 1 empty, minus the probability of the reverse, equals the difference n2 − n1 of the mean occupations. -/
theorem net_hop_probability_eq_occupation_difference (n1 n2 : ℝ) (hn1 : 0 < n1) (hn2 : 0 < n2) :
    n2 * (1 - n1) - n1 * (1 - n2) = n2 - n1 := by
  ring

/-- The derivative of the hopping current density with respect to the field Es, taken at zero field, is Ns·y(1 − y)·qs²·Gs·aa²/th. This is the conductivity due to hopping. -/
theorem deriv_current_density_at_zero_field (Gs aa Ns qs th y : ℝ) (hGs : 0 < Gs) (haa : 0 < aa) (hNs : 0 < Ns) (hqs : 0 < qs)
    (hth : 0 < th) (hy : 0 < y) :
    deriv (fun Es ↦ Ns * qs * aa * y * (1 - y) * Gs * (exp (qs * Es * aa / (2 * th)) - exp ((-qs) * Es * aa / (2 * th)))) 0 = Ns * y * (1 - y) * qs ^ 2 * Gs * aa ^ 2 / th := by
  have hder : HasDerivAt (fun Es ↦ Ns * qs * aa * y * (1 - y) * Gs * (exp (qs * Es * aa / (2 * th)) - exp ((-qs) * Es * aa / (2 * th)))) _ 0 :=
    (((((hasDerivAt_id' _).const_mul qs).mul_const aa).div_const (2 * th)).exp.fun_sub ((((hasDerivAt_id' _).const_mul (-qs)).mul_const aa).div_const (2 * th)).exp).const_mul (Ns * qs * aa * y * (1 - y) * Gs)
  rw [hder.deriv]
  simp
  ring

/-- The blocking factor y(1 − y) times the derivative of ln(y/(1 − y)) with respect to the filling y equals 1. The logarithm is the filling-dependent part of the chemical potential in units of th. -/
theorem blocking_factor_mul_deriv_chemical_potential_eq_one (y : ℝ) (hy : 0 < y) (hne : 1 - y ≠ 0) :
    y * (1 - y) * deriv (fun y ↦ log (y / (1 - y))) y = 1 := by
  have hder : HasDerivAt (fun y ↦ log (y / (1 - y))) _ y :=
    ((hasDerivAt_id' _).fun_div ((hasDerivAt_id' _).const_sub 1) hne).log (by positivity)
  rw [hder.deriv]
  field_simp
  ring

end HoppingConductionAndSiteBlockingIn
